import Mathlib

/-!
# The 1–2 pair in the Muggianu, Kohler and Toop schemes

A homogeneous mixed oxide contains SiO₂ (1), HfO₂ (2) and ZrO₂ (3) with mole fractions x1, x2 and x3. In the 1–2 binary, with mole fractions X₁ and X₂, the excess Gibbs energy per mole of formula units is X₁X₂·f(v), where v = X₁ − X₂ and f(v) = L0 + L·v + M·v². Thus L0 is the value and L the slope of f at v = 0, and M is half its second derivative.

GM, GK and GT are the contributions of the 1–2 pair to the ternary excess Gibbs energy by Muggianu, Kohler and Toop, with component 1 as Toop's asymmetric component. Each is the binary energy at a chosen X₁ times a weight:

Muggianu: X₁ = (1 + x1 − x2)/2, weight 4·x1·x2/((1 + x1 − x2)(1 + x2 − x1))
Kohler: X₁ = x1/(x1 + x2), weight (x1 + x2)²
Toop: X₁ = x1, weight x2/(1 − x1)
-/

open Real

namespace ThePairInTheMuggianuKohler

/-- Muggianu's 1–2 contribution is x1·x2 times the interaction function f at v = x1 − x2. -/
theorem muggianu_contribution_eq_x1_x2_mul_interaction (x1 x2 L0 L M GM : ℝ) (hx1 : 0 < x1) (hx2 : 0 < x2)
    (hne : (1 + x1 - x2) * (1 + x2 - x1) ≠ 0)
    (eGM : GM = 4 * x1 * x2 / ((1 + x1 - x2) * (1 + x2 - x1)) * ((1 + x1 - x2) / 2 * (1 - (1 + x1 - x2) / 2) * (L0 + L * (2 * ((1 + x1 - x2) / 2) - 1) + M * (2 * ((1 + x1 - x2) / 2) - 1) ^ 2))) :
    GM = x1 * x2 * (L0 + L * (x1 - x2) + M * (x1 - x2) ^ 2) := by
  subst eGM
  grind

/-- Kohler's 1–2 contribution is x1·x2 times the interaction function f at v = (x1 − x2)/(x1 + x2). -/
theorem kohler_contribution_eq_x1_x2_mul_interaction (x1 x2 L0 L M GK : ℝ) (hx1 : 0 < x1) (hx2 : 0 < x2)
    (eGK : GK = (x1 + x2) ^ 2 * (x1 / (x1 + x2) * (1 - x1 / (x1 + x2)) * (L0 + L * (2 * (x1 / (x1 + x2)) - 1) + M * (2 * (x1 / (x1 + x2)) - 1) ^ 2))) :
    GK = x1 * x2 * (L0 + L * (x1 - x2) / (x1 + x2) + M * ((x1 - x2) / (x1 + x2)) ^ 2) := by
  subst eGK
  field_simp
  ring

/-- Toop's 1–2 contribution is x1·x2 times the interaction function f at v = 2·x1 − 1. -/
theorem toop_contribution_eq_x1_x2_mul_interaction (x1 x2 L0 L M GT : ℝ) (hx1 : 0 < x1) (hx2 : 0 < x2) (hne : 1 - x1 ≠ 0)
    (eGT : GT = x2 / (1 - x1) * (x1 * (1 - x1) * (L0 + L * (2 * x1 - 1) + M * (2 * x1 - 1) ^ 2))) :
    GT = x1 * x2 * (L0 + L * (2 * x1 - 1) + M * (2 * x1 - 1) ^ 2) := by
  subst eGT
  field_simp

/-- Toop's 1–2 contribution minus Muggianu's is −x1·x2·x3 times L − M·(1 + x2 − 3·x1). -/
theorem toop_sub_muggianu_contribution (x1 x2 L0 L M GM GT x3 : ℝ) (hx1 : 0 < x1) (hx2 : 0 < x2)
    (hne : (1 + x1 - x2) * (1 + x2 - x1) ≠ 0) (hne1 : 1 - x1 ≠ 0)
    (eGM : GM = 4 * x1 * x2 / ((1 + x1 - x2) * (1 + x2 - x1)) * ((1 + x1 - x2) / 2 * (1 - (1 + x1 - x2) / 2) * (L0 + L * (2 * ((1 + x1 - x2) / 2) - 1) + M * (2 * ((1 + x1 - x2) / 2) - 1) ^ 2)))
    (eGT : GT = x2 / (1 - x1) * (x1 * (1 - x1) * (L0 + L * (2 * x1 - 1) + M * (2 * x1 - 1) ^ 2)))
    (ex3 : x3 = 1 - x1 - x2) :
    GT - GM = (-x1) * x2 * x3 * (L - M * (1 + x2 - 3 * x1)) := by
  subst ex3 eGT eGM
  grind

end ThePairInTheMuggianuKohler
